import Mathlib

/-!
# Convection in a melt heated from below: plane flows and viscous dissipation

A melt in statistically steady Boussinesq convection fills a cell of height Hs between isothermal horizontal plates, the lower hotter by Ds. All walls are no-slip; the side walls are insulating. Further, vs is the kinematic viscosity, ds the thermal diffusivity, bs the volume expansion coefficient, gs the gravitational acceleration and Ns the Nusselt number. The Rayleigh number is Ra = gs·bs·Ds·Hs³/(vs·ds) and the Prandtl number is Pr = vs/ds. The heat and kinetic energy balances, taken as premises, make the mean viscous dissipation per unit mass equal to the buoyancy power gs·bs·ds·Ds·(Ns − 1)/Hs.

Two example plane flows, independent of the cell's walls, have horizontal coordinate x, vertical coordinate z, horizontal velocity uₓ and vertical velocity w. In the first, Us is the amplitude of both components, ks the wavenumber of w, and vort the vorticity ∂uₓ/∂z − ∂w/∂x. The second is dimensionless.
-/

open Real

namespace ConvectionInAMeltHeatedFrom

/-- For positive x, z, ks and Us, the plane flow uₓ = Us·sin(2·ks·z), w = Us·sin(ks·x) has the vorticity ks·Us·(2·cos(2·ks·z) − cos(ks·x)). -/
theorem vorticity_of_sinusoidal_plane_flow (x z ks Us vort : ℝ) (hx : 0 < x) (hz : 0 < z) (hks : 0 < ks) (hUs : 0 < Us)
    (evort : vort = deriv (fun z ↦ Us * sin (2 * ks * z)) z - deriv (fun x ↦ Us * sin (ks * x)) x) :
    vort = ks * Us * (2 * cos (2 * ks * z) - cos (ks * x)) := by
  subst evort
  have hder1 : HasDerivAt (fun z ↦ Us * sin (2 * ks * z)) _ z :=
    ((hasDerivAt_id' _).const_mul (2 * ks)).sin.const_mul Us
  have hder2 : HasDerivAt (fun x ↦ Us * sin (ks * x)) _ x :=
    ((hasDerivAt_id' _).const_mul ks).sin.const_mul Us
  rw [hder1.deriv, hder2.deriv]
  ring

/-- The plane flow uₓ = −(π/2)·cos(πz)·sin(2x), w = sin(πz)·cos(2x) satisfies the incompressibility condition ∂uₓ/∂x = −∂w/∂z at positive x and z. -/
theorem example_plane_flow_is_divergence_free (x z : ℝ) (hx : 0 < x) (hz : 0 < z) :
    deriv (fun x ↦ (-π) / 2 * cos (π * z) * sin (2 * x)) x = -deriv (fun z ↦ sin (π * z) * cos (2 * x)) z := by
  have hder1 : HasDerivAt (fun x ↦ (-π) / 2 * cos (π * z) * sin (2 * x)) _ x :=
    ((hasDerivAt_id' _).const_mul 2).sin.const_mul ((-π) / 2 * cos (π * z))
  have hder2 : HasDerivAt (fun z ↦ sin (π * z) * cos (2 * x)) _ z :=
    ((hasDerivAt_id' _).const_mul π).sin.mul_const (cos (2 * x))
  rw [hder1.deriv, hder2.deriv]
  ring

/-- For positive parameters, the expression gs·bs·ds·Ds·(Ns − 1)/Hs for the buoyancy power per unit mass equals (vs³/Hs⁴)·(Ns − 1)·Ra/Pr². -/
theorem buoyancy_power_in_rayleigh_and_prandtl_numbers (vs ds Hs Ds Ns gs bs : ℝ) (hvs : 0 < vs) (hds : 0 < ds) (hHs : 0 < Hs) (hDs : 0 < Ds)
    (hNs : 0 < Ns) (hgs : 0 < gs) (hbs : 0 < bs) :
    gs * bs * ds * Ds * (Ns - 1) / Hs = vs ^ 3 / Hs ^ 4 * (Ns - 1) * (gs * bs * Ds * Hs ^ 3 / (vs * ds)) / (vs / ds) ^ 2 := by
  field_simp

end ConvectionInAMeltHeatedFrom
